import Mathlib

/-!
# Mode amplitudes and gradient prefactor for a waveguide crossing

A lossless guide mode at a port of a waveguide crossing is considered in two experiments, forward and adjoint. Its inward and outgoing amplitudes are ai and ao in the forward experiment, bi and bo in the adjoint one, all taken as real here. In each experiment the mode's transverse electric field scales with the sum of the two amplitudes, its transverse magnetic field with outgoing minus inward.

In a one-dimensional model of the crossing, a wave of angular frequency om and electric field amplitude e₀, uniform over an area S, carries the power P in an arm of effective index n1. With the vacuum permittivity ep and the vacuum speed of light cc, this means e₀²S = 2P/(n1·ep·cc).
-/

open Real

namespace ModeAmplitudesAndGradientPrefactorFor

/-- For one mode, the forward electric factor times the adjoint magnetic factor, minus the adjoint electric factor times the forward magnetic factor, equals 2(ai·bo − ao·bi). -/
theorem cross_product_difference_of_mode_amplitudes (ai ao bi bo : ℝ) :
    (ai + ao) * (bo - bi) - (bi + bo) * (ao - ai) = 2 * (ai * bo - ao * bi) := by
  ring

/-- With e₀²S expressed through the power P, the prefactor om·ep·e₀²S/(4P) equals the vacuum wavenumber om/cc divided by twice the effective index n1 of the arm. -/
theorem gradient_prefactor_eq_wavenumber_over_twice_index (om ep P cc n1 : ℝ) (hom : 0 < om) (hep : 0 < ep) (hP : 0 < P) (hcc : 0 < cc)
    (hn1 : 0 < n1) :
    om * ep * (2 * P / (n1 * ep * cc)) / (4 * P) = om / cc / (2 * n1) := by
  field_simp
  ring

end ModeAmplitudesAndGradientPrefactorFor
